import Mathlib

/-!
# Error propagation for the critical island size and energies of Si on Si(001)

For Si growing on Si(001), assume complete condensation, immobile stable islands that neither dissociate nor coalesce, constant capture numbers, flux balance, Walton equilibrium and one Arrhenius diffusion coefficient with barrier E_d. At fixed coverage, the island density N then has flux exponent x = ∂ln N/∂ln F = i/(i+2), so the critical size is i = 2x/(1−x). At fixed flux F, ∂ln N/∂(1/kT) = (iE_d + E_i)/(i+2), where E_i is the critical cluster's binding energy and E₁ = 0.

u1, u2 are ln N at the lower and higher temperature of a window with i = 1; u3, u4 likewise for i = 3. p and q are the respective differences 1/(kT_low) − 1/(kT_high). Thus E_d = 3(u1−u2)/p and E₃ = 5(u3−u4)/q − 9(u1−u2)/p. Each ln N has an independent standard error s.
-/

open Real

namespace ErrorPropagationForTheCriticalIsland

/-- For a positive flux exponent x ≠ 1, the derivative of the critical size i = 2x/(1−x) with respect to x is 2/(1−x)². -/
theorem deriv_critical_size_wrt_flux_exponent (x : ℝ) (hx : 0 < x) (hne : 1 - x ≠ 0) (hne1 : (1 - x) ^ 2 ≠ 0) :
    deriv (fun x ↦ 2 * x / (1 - x)) x = 2 / (1 - x) ^ 2 := by
  have hder : HasDerivAt (fun x ↦ 2 * x / (1 - x)) _ x :=
    ((hasDerivAt_id' _).const_mul 2).fun_div ((hasDerivAt_id' _).const_sub 1) hne
  rw [hder.deriv]
  ring

/-- The squared partial derivatives of the binding energy E₃ with respect to the four log densities sum to 25·2/q² + 81·2/p². This sum is the factor multiplying s² in the variance of E₃. -/
theorem binding_energy_sum_of_squared_sensitivities (u1 u2 u3 u4 p q : ℝ) (hu1 : 0 < u1) (hu2 : 0 < u2) (hu3 : 0 < u3) (hu4 : 0 < u4)
    (hp : 0 < p) (hq : 0 < q) :
    (deriv (fun u1 ↦ 5 * (u3 - u4) / q - 9 * (u1 - u2) / p) u1) ^ 2 + (deriv (fun u2 ↦ 5 * (u3 - u4) / q - 9 * (u1 - u2) / p) u2) ^ 2 + (deriv (fun u3 ↦ 5 * (u3 - u4) / q - 9 * (u1 - u2) / p) u3) ^ 2 + (deriv (fun u4 ↦ 5 * (u3 - u4) / q - 9 * (u1 - u2) / p) u4) ^ 2 = 25 * 2 / q ^ 2 + 81 * 2 / p ^ 2 := by
  have hder1 : HasDerivAt (fun u1 ↦ 5 * (u3 - u4) / q - 9 * (u1 - u2) / p) _ u1 :=
    ((((hasDerivAt_id' _).sub_const u2).const_mul 9).div_const p).const_sub (5 * (u3 - u4) / q)
  have hder2 : HasDerivAt (fun u2 ↦ 5 * (u3 - u4) / q - 9 * (u1 - u2) / p) _ u2 :=
    ((((hasDerivAt_id' _).const_sub u1).const_mul 9).div_const p).const_sub (5 * (u3 - u4) / q)
  have hder3 : HasDerivAt (fun u3 ↦ 5 * (u3 - u4) / q - 9 * (u1 - u2) / p) _ u3 :=
    ((((hasDerivAt_id' _).sub_const u4).const_mul 5).div_const q).sub_const (9 * (u1 - u2) / p)
  have hder4 : HasDerivAt (fun u4 ↦ 5 * (u3 - u4) / q - 9 * (u1 - u2) / p) _ u4 :=
    ((((hasDerivAt_id' _).const_sub u3).const_mul 5).div_const q).sub_const (9 * (u1 - u2) / p)
  rw [hder1.deriv, hder2.deriv, hder3.deriv, hder4.deriv]
  ring

/-- The products of the partial derivatives of the barrier E_d and the binding energy E₃, summed over their shared log densities u1 and u2, equal −27·2/p². This sum is the factor multiplying s² in the covariance of E_d and E₃. -/
theorem barrier_binding_energy_sum_of_sensitivity_products (u1 u2 u3 u4 p q : ℝ) (hu1 : 0 < u1) (hu2 : 0 < u2) (hu3 : 0 < u3) (hu4 : 0 < u4)
    (hp : 0 < p) (hq : 0 < q) :
    deriv (fun u1 ↦ 3 * (u1 - u2) / p) u1 * deriv (fun u1 ↦ 5 * (u3 - u4) / q - 9 * (u1 - u2) / p) u1 + deriv (fun u2 ↦ 3 * (u1 - u2) / p) u2 * deriv (fun u2 ↦ 5 * (u3 - u4) / q - 9 * (u1 - u2) / p) u2 = (-27) * 2 / p ^ 2 := by
  have hder1 : HasDerivAt (fun u1 ↦ 3 * (u1 - u2) / p) _ u1 :=
    (((hasDerivAt_id' _).sub_const u2).const_mul 3).div_const p
  have hder2 : HasDerivAt (fun u1 ↦ 5 * (u3 - u4) / q - 9 * (u1 - u2) / p) _ u1 :=
    ((((hasDerivAt_id' _).sub_const u2).const_mul 9).div_const p).const_sub (5 * (u3 - u4) / q)
  have hder3 : HasDerivAt (fun u2 ↦ 3 * (u1 - u2) / p) _ u2 :=
    (((hasDerivAt_id' _).const_sub u1).const_mul 3).div_const p
  have hder4 : HasDerivAt (fun u2 ↦ 5 * (u3 - u4) / q - 9 * (u1 - u2) / p) _ u2 :=
    ((((hasDerivAt_id' _).const_sub u1).const_mul 9).div_const p).const_sub (5 * (u3 - u4) / q)
  rw [hder1.deriv, hder2.deriv, hder3.deriv, hder4.deriv]
  ring

end ErrorPropagationForTheCriticalIsland
